import Mathlib

/-!
# Anode reflection and round-trip phase in Fowler–Nordheim injection

Electrons tunnel from the Fermi level of a metal gate into the conduction band of an oxide, move normal to the layer and are partly reflected at the anode. The oxide field is uniform, the anode band is flat, and the effective mass m is the same in oxide and anode.

Kk is the kinetic energy of an electron in the oxide at the anode interface, and dl is the drop of the conduction-band edge from oxide to anode. With the oxide voltage V, the elementary charge q and the barrier height φ above the gate Fermi level, y = (qV − φ)/φ. For oxide thickness d, the phase gathered on a round trip between the turning point and the anode, without the reflection phases, is a·(√y)³/(1 + y), where a = 4d√(2mφ)/(3ħ).
-/

open Real

namespace AnodeReflectionAndRoundTripPhase

/-- The magnitude of the reflection amplitude at the anode, (√(Kk + dl) − √Kk)/(√(Kk + dl) + √Kk), equals the band-edge drop dl divided by (√(Kk + dl) + √Kk)². -/
theorem anode_reflection_magnitude_eq_band_drop_div_sq (Kk dl : ℝ) (hKk : 0 < Kk) (hdl : 0 < dl) :
    (√(Kk + dl) - √Kk) / (√(Kk + dl) + √Kk) = dl / (√(Kk + dl) + √Kk) ^ 2 := by
  grind

/-- The derivative of the round-trip phase, in units of a, with respect to y is √y (3 + y)/(2(1 + y)²) for y > 0. -/
theorem deriv_scaled_round_trip_phase (y : ℝ) (hy : 0 < y) :
    deriv (fun y ↦ (√y) ^ 3 / (1 + y)) y = √y * (3 + y) / (2 * (1 + y) ^ 2) := by
  have hder : HasDerivAt (fun y ↦ (√y) ^ 3 / (1 + y)) _ y :=
    (((hasDerivAt_id' _).sqrt (by positivity)).fun_pow 3).fun_div ((hasDerivAt_id' _).const_add 1) (by positivity)
  rw [hder.deriv]
  grind

end AnodeReflectionAndRoundTripPhase
